import Mathlib

/-!
# Logarithmic voltage decay of a leaking floating gate

A floating gate stores electrons and loses them only through its tunnel oxide. V is the magnitude of the voltage across the oxide, and the leakage current has the magnitude k0·exp(V/w). Here k0 > 0 is the prefactor of this empirical fit and w > 0 is its voltage scale. The total capacitance cap of the gate is constant.

From the starting voltage p, the voltage falls in a time t to p − w·ln(1 + t/aa), with the time constant aa = cap·w/(k0·exp(p/w)). The current has then dropped by the factor 1 + t/aa.

In the first theorem, ss is the time from the start to an intermediate moment, and tt is the further time after it. In the second, tt is the whole time since the start.
-/

open Real

namespace LogarithmicVoltageDecayOfALeaking

/-- The factor by which the current drops in the time tt + ss is the factor for ss times the factor for the rescaled time tt/(1 + ss/aa). -/
theorem current_drop_factor_add_time (tt ss aa : ℝ) (htt : 0 < tt) (hss : 0 < ss) (haa : 0 < aa) :
    1 + (tt + ss) / aa = (1 + ss / aa) * (1 + tt / (1 + ss / aa) / aa) := by
  field_simp
  ring

/-- For the logarithmic decay, the derivative of the voltage at a fixed time tt with respect to the starting voltage p is the reciprocal of the factor by which the current has dropped. -/
theorem deriv_voltage_wrt_starting_voltage (tt p w k0 cap : ℝ) (htt : 0 < tt) (hp : 0 < p) (hw : 0 < w) (hk0 : 0 < k0)
    (hcap : 0 < cap) :
    deriv (fun p ↦ p - w * log (1 + tt * k0 * exp (p / w) / (cap * w))) p = 1 / (1 + tt * k0 * exp (p / w) / (cap * w)) := by
  have hder : HasDerivAt (fun p ↦ p - w * log (1 + tt * k0 * exp (p / w) / (cap * w))) _ p :=
    (hasDerivAt_id' _).fun_sub (((((((hasDerivAt_id' _).div_const w).exp.const_mul (tt * k0)).div_const (cap * w)).const_add 1).log (by positivity)).const_mul w)
  rw [hder.deriv]
  field_simp
  ring

end LogarithmicVoltageDecayOfALeaking
